import Mathlib

/-!
# Slip factor of a sphere moving slowly through a gas

A sphere of radius a moves slowly at speed u through gas of viscosity mux, density rx, mean molecular speed cx and mean free path λ = 2·mux/(rx·cx). A fraction sg of striking molecules is re-emitted diffusely, the rest specularly; sh is the wall shear stress. Maxwell's slip closure is assumed.

In the sphere's frame, the Stokes flow in units of u has radial component cos(th)·(1−2·al/r+2·ga/r³) and polar component −sin(th)·(1−al/r−ga/r³). Here r is radial distance over a, th the angle from downstream, and al, ga are coefficients (alS, gaS under the slip condition). srt is the surface shear stress in units of mux·u/a; bb is slip length over a.

The slip factor is Stokes drag 6π·mux·a·u divided by actual drag. Cb is its assumed interpolation in the Knudsen number x = λ/a, with Ax = (2−sg)/sg, Qx = 9/[4(1+π·sg/8)], model constant Gx and logarithmic slope bet.
-/

open Real

namespace SlipFactorOfASphereMoving

/-- The slip velocity u_s = b·sh/mux, with slip length b = λ·(2 − sg)/sg, satisfies Maxwell's tangential momentum balance at the wall, sg·(rx·cx·u_s/4 + sh/2) = sh. -/
theorem slip_velocity_satisfies_maxwell_stress_balance (mux rx cx sh sg : ℝ) (hmux : 0 < mux) (hrx : 0 < rx) (hcx : 0 < cx) (hsh : 0 < sh)
    (hsg : 0 < sg) :
    sg * (rx * cx * ((2 - sg) / sg * 2 * mux / (rx * cx) * sh / mux) / 4 + sh / 2) = sh := by
  field_simp
  ring

/-- For positive coefficients al and ga, the radial and polar velocity components u_r and u_θ satisfy the incompressible continuity equation off the axis: (1/r)·∂(r²·u_r)/∂r = −(1/sin th)·∂(sin th·u_θ)/∂th. -/
theorem stokes_flow_satisfies_continuity_equation (r th al ga : ℝ) (hr : 0 < r) (hth : 0 < th) (hal : 0 < al) (hga : 0 < ga)
    (hne : sin th ≠ 0) :
    deriv (fun r ↦ r ^ 2 * (cos th * (1 - 2 * al / r + 2 * ga / r ^ 3))) r / r = (-deriv (fun th ↦ sin th * ((-sin th) * (1 - al / r - ga / r ^ 3))) th) / sin th := by
  have hder1 : HasDerivAt (fun r ↦ r ^ 2 * (cos th * (1 - 2 * al / r + 2 * ga / r ^ 3))) _ r :=
    ((hasDerivAt_id' _).fun_pow 2).fun_mul (((((hasDerivAt_const _ (2 * al)).fun_div (hasDerivAt_id' _) (by positivity)).const_sub 1).fun_add ((hasDerivAt_const _ (2 * ga)).fun_div ((hasDerivAt_id' _).fun_pow 3) (by positivity))).const_mul (cos th))
  have hder2 : HasDerivAt (fun th ↦ sin th * ((-sin th) * (1 - al / r - ga / r ^ 3))) _ th :=
    (hasDerivAt_id' _).sin.fun_mul ((hasDerivAt_id' _).sin.fun_neg.mul_const (1 - al / r - ga / r ^ 3))
  rw [hder1.deriv, hder2.deriv]
  field_simp
  ring

/-- At the surface of the sphere, r = 1, the dimensionless shear stress srt = r·∂(u_θ/r)/∂r + (1/r)·∂u_r/∂th of the flow equals −6·ga·sin th. -/
theorem surface_shear_stress_of_stokes_flow (th al ga srt : ℝ) (hth : 0 < th) (hal : 0 < al) (hga : 0 < ga)
    (esrt : srt = 1 * deriv (fun r ↦ (-sin th) * (1 - al / r - ga / r ^ 3) / r) 1 + deriv (fun th ↦ cos th * (1 - 2 * al / 1 + 2 * ga / 1 ^ 3)) th / 1) :
    srt = (-6) * ga * sin th := by
  subst esrt
  have hder1 : HasDerivAt (fun r ↦ (-sin th) * (1 - al / r - ga / r ^ 3) / r) _ 1 :=
    (((((hasDerivAt_const _ al).fun_div (hasDerivAt_id' _) (by positivity)).const_sub 1).fun_sub ((hasDerivAt_const _ ga).fun_div ((hasDerivAt_id' _).fun_pow 3) (by positivity))).const_mul (-sin th)).fun_div (hasDerivAt_id' _) (by positivity)
  have hder2 : HasDerivAt (fun th ↦ cos th * (1 - 2 * al / 1 + 2 * ga / 1 ^ 3)) _ th :=
    (hasDerivAt_id' _).cos.mul_const (1 - 2 * al / 1 + 2 * ga / 1 ^ 3)
  rw [hder1.deriv, hder2.deriv]
  ring

/-- With the slip-flow coefficients gaS = 1/[4(1 + 3·bb)] and alS = gaS + 1/2, the slip factor 3/(4·alS) equals (1 + 3·bb)/(1 + 2·bb). -/
theorem slip_factor_in_terms_of_slip_length (bb gaS alS : ℝ) (hbb : 0 < bb) (egaS : gaS = 1 / (4 * (1 + 3 * bb)))
    (ealS : alS = gaS + 1 / 2) :
    3 / (4 * alS) = (1 + 3 * bb) / (1 + 2 * bb) := by
  subst ealS egaS
  field_simp
  ring

/-- For the model slip factor Cb = 1 + x·[Ax + (Qx − Ax)·exp(−Gx/x)], taken nonzero, the logarithmic slope (x/Cb)·dCb/dx with respect to the Knudsen number equals bet = [Ax·x + (Qx − Ax)·(x + Gx)·exp(−Gx/x)]/Cb. -/
theorem logarithmic_slope_of_interpolated_slip_factor (x Ax Qx Gx Cb bet : ℝ) (hx : 0 < x) (hAx : 0 < Ax) (hQx : 0 < Qx) (hGx : 0 < Gx)
    (hne : Cb ≠ 0) (eCb : Cb = 1 + x * (Ax + (Qx - Ax) * exp ((-Gx) / x)))
    (ebet : bet = (Ax * x + (Qx - Ax) * (x + Gx) * exp ((-Gx) / x)) / Cb) :
    x * deriv (fun x ↦ 1 + x * (Ax + (Qx - Ax) * exp ((-Gx) / x))) x / Cb = bet := by
  subst ebet eCb
  have hder : HasDerivAt (fun x ↦ 1 + x * (Ax + (Qx - Ax) * exp ((-Gx) / x))) _ x :=
    ((hasDerivAt_id' _).fun_mul ((((hasDerivAt_const _ (-Gx)).fun_div (hasDerivAt_id' _) (by positivity)).exp.const_mul (Qx - Ax)).const_add Ax)).const_add 1
  rw [hder.deriv]
  field_simp
  ring

end SlipFactorOfASphereMoving
